import Mathlib

/-!
# Anharmonic levels of a bond stretch from cubic and quartic perturbations

An atom vibrates along its bond to a fixed partner, as in Si–H. In wavenumbers, H = (W/2)(p² + q²) + (P3/6)q³ + (P4/24)q⁴, where q = (b + b†)/√2 is the dimensionless displacement, p its momentum, b and b† the ladder operators and W the harmonic wavenumber. P3 and P4 are the potential's third and fourth q-derivatives at its minimum. The theorems assume W, P3 and P4 positive, although P3 is negative for a Morse bond. The vibrational quantum number v is treated as real, and nn = v + 1/2.

Equart is the first-order quartic shift of level v. Ethree and Eone are the second-order cubic shifts from the states v ± 3 and v ± 1, respectively. The perturbation formulas and harmonic-oscillator matrix elements are taken as given; the theorems verify the algebra that follows.
-/

open Real

namespace AnharmonicLevelsOfABondStretch

/-- The expression [(v+1)(v+2) + (2v+1)² + v(v−1)]/4 for ⟨v|q⁴|v⟩ equals (3/2)(nn² + 1/4). -/
theorem q4_expectation_in_half_integer_form (v nn : ℝ) (enn : nn = v + 1 / 2) :
    ((v + 1) * (v + 2) + (2 * v + 1) ^ 2 + v * (v - 1)) / 4 = 3 / 2 * (nn ^ 2 + 1 / 4) := by
  subst enn
  ring

/-- The first-order quartic shift of level v equals P4·nn²/16 + P4/64. -/
theorem quartic_first_order_shift (v P4 Equart nn : ℝ) (hP4 : 0 < P4)
    (eEquart : Equart = P4 / 24 * ((v + 1) * (v + 2) + (2 * v + 1) ^ 2 + v * (v - 1)) / 4)
    (enn : nn = v + 1 / 2) :
    Equart = P4 * nn ^ 2 / 16 + P4 / 64 := by
  subst enn eEquart
  ring

/-- The second-order cubic terms from the states v + 3 and v − 3, with denominators −3W and 3W, add to −(P3²/(36W))·(9v² + 9v + 6)/24. -/
theorem cubic_three_quantum_shift_in_v (v P3 W Ethree : ℝ) (hP3 : 0 < P3) (hW : 0 < W) (hne : (-3) * W ≠ 0)
    (eEthree : Ethree = (P3 / 6) ^ 2 * ((v + 1) * (v + 2) * (v + 3) / 8 / ((-3) * W) + v * (v - 1) * (v - 2) / 8 / (3 * W))) :
    Ethree = (-P3 ^ 2) / (36 * W) * (9 * v ^ 2 + 9 * v + 6) / 24 := by
  subst eEthree
  ring

/-- The second-order cubic shift from the states v ± 3 equals −(P3²/W)(nn²/96 + 5/1152). -/
theorem cubic_three_quantum_shift_in_half_integer_form (v P3 W Ethree nn : ℝ) (hP3 : 0 < P3) (hW : 0 < W) (hne : (-3) * W ≠ 0)
    (eEthree : Ethree = (P3 / 6) ^ 2 * ((v + 1) * (v + 2) * (v + 3) / 8 / ((-3) * W) + v * (v - 1) * (v - 2) / 8 / (3 * W)))
    (enn : nn = v + 1 / 2) :
    Ethree = (-P3 ^ 2) / W * (nn ^ 2 / 96 + 5 / 1152) := by
  subst enn eEthree
  ring

/-- The incomplete sum of the quartic shift and the v ± 3 cubic shift, which omits the states v ± 1, has the nn² coefficient P4/16 − P3²/(96W) and the constant term P4/64 − 5·P3²/(1152W). -/
theorem anharmonic_shift_without_one_quantum_terms (v P3 P4 W Equart Ethree nn : ℝ) (hP3 : 0 < P3) (hP4 : 0 < P4) (hW : 0 < W)
    (hne : (-3) * W ≠ 0)
    (eEquart : Equart = P4 / 24 * ((v + 1) * (v + 2) + (2 * v + 1) ^ 2 + v * (v - 1)) / 4)
    (eEthree : Ethree = (P3 / 6) ^ 2 * ((v + 1) * (v + 2) * (v + 3) / 8 / ((-3) * W) + v * (v - 1) * (v - 2) / 8 / (3 * W)))
    (enn : nn = v + 1 / 2) :
    Equart + Ethree = (P4 / 16 - P3 ^ 2 / (96 * W)) * nn ^ 2 + P4 / 64 - 5 * P3 ^ 2 / (1152 * W) := by
  subst enn eEthree eEquart
  ring

/-- The amplitudes (v+2)√(v+1), (v+1)√(v+1) and v√(v+1) of the three terms of (b + b†)³ that take v to v + 1 add to 3(√(v+1))³. -/
theorem one_quantum_raising_amplitudes_sum (v : ℝ) :
    (v + 2) * √(v + 1) + (v + 1) * √(v + 1) + v * √(v + 1) = 3 * (√(v + 1)) ^ 3 := by
  grind

/-- The second-order cubic terms from the states v + 1 and v − 1, with denominators −W and W, add to −(P3²/W)(3·nn²/32 + 1/128). -/
theorem cubic_one_quantum_shift (v P3 W Eone nn : ℝ) (hP3 : 0 < P3) (hW : 0 < W) (hne : -W ≠ 0)
    (eEone : Eone = (P3 / 6) ^ 2 * (9 * (v + 1) ^ 3 / 8 / (-W) + 9 * v ^ 3 / 8 / W))
    (enn : nn = v + 1 / 2) :
    Eone = (-P3 ^ 2) / W * (3 * nn ^ 2 / 32 + 1 / 128) := by
  subst enn eEone
  ring

/-- The quartic shift and the cubic shifts from v ± 3 and v ± 1 add to x·nn² + G₀, with anharmonicity constant x = P4/16 − 5·P3²/(48W) and constant term G₀ = P4/64 − 7·P3²/(576W). -/
theorem anharmonic_shift_with_one_quantum_terms (v P3 P4 W Eone Equart Ethree nn : ℝ) (hP3 : 0 < P3) (hP4 : 0 < P4) (hW : 0 < W)
    (hne : -W ≠ 0) (hne1 : (-3) * W ≠ 0)
    (eEone : Eone = (P3 / 6) ^ 2 * (9 * (v + 1) ^ 3 / 8 / (-W) + 9 * v ^ 3 / 8 / W))
    (eEquart : Equart = P4 / 24 * ((v + 1) * (v + 2) + (2 * v + 1) ^ 2 + v * (v - 1)) / 4)
    (eEthree : Ethree = (P3 / 6) ^ 2 * ((v + 1) * (v + 2) * (v + 3) / 8 / ((-3) * W) + v * (v - 1) * (v - 2) / 8 / (3 * W)))
    (enn : nn = v + 1 / 2) :
    Equart + Ethree + Eone = (P4 / 16 - 5 * P3 ^ 2 / (48 * W)) * nn ^ 2 + P4 / 64 - 7 * P3 ^ 2 / (576 * W) := by
  subst enn eEthree eEquart eEone
  ring

/-- The expression 2·(P3/(6W))·(3/4)·[v² − (v+1)²] for the mean displacement ⟨q⟩ due to the first-order admixture of the states v ± 1 equals −P3·nn/(2W). -/
theorem mean_displacement_from_one_quantum_admixture (v P3 W nn : ℝ) (hP3 : 0 < P3) (hW : 0 < W) (enn : nn = v + 1 / 2) :
    2 * P3 / (6 * W) * (3 / 4) * (v ^ 2 - (v + 1) ^ 2) = (-P3) * nn / (2 * W) := by
  subst enn
  ring

/-- The error −Eone made in level v by omitting the states v ± 1 equals (P3²/(32W))(3v² + 3v + 1). -/
theorem level_error_from_omitting_one_quantum_terms (v P3 W Eone : ℝ) (hP3 : 0 < P3) (hW : 0 < W) (hne : -W ≠ 0)
    (eEone : Eone = (P3 / 6) ^ 2 * (9 * (v + 1) ^ 3 / 8 / (-W) + 9 * v ^ 3 / 8 / W)) :
    -Eone = P3 ^ 2 / (32 * W) * (3 * v ^ 2 + 3 * v + 1) := by
  subst eEone
  ring

end AnharmonicLevelsOfABondStretch
